import Mathlib

/-!
# Langmuir kinetics of benzotriazole on copper: relaxation and steady coverage

Benzotriazole adsorbs on copper held at a fixed potential. Langmuir kinetics is assumed: equivalent sites, at most one molecule per site, and constants independent of coverage. The concentration next to the copper equals the bath value, which stays constant after a step. The coverage θ, as a fraction of the saturated coverage, then obeys dθ/dt = p·z·(1 − θ) − q·θ.

Here p is the adsorption constant ka, q is the desorption constant kd, z is the bath concentration of benzotriazole, t is the time since the step, b0 is the starting coverage, and m is a factor multiplying both constants. All of these are taken positive. The symbol thsol stands for the coverage at time t given by θs + (b0 − θs)·exp(−(p·z + q)·t), where θs = p·z/(p·z + q) is the steady coverage.
-/

open Real

namespace LangmuirKineticsOfBenzotriazoleOnCopper

/-- The coverage that relaxes exponentially from b0 to the steady value p·z/(p·z + q), at the rate p·z + q, satisfies the Langmuir rate equation. Its time derivative equals the adsorption rate p·z·(1 − thsol) minus the desorption rate q·thsol. -/
theorem exponential_relaxation_solves_langmuir_rate_equation (p q z t b0 thsol : ℝ) (hp : 0 < p) (hq : 0 < q) (hz : 0 < z) (ht : 0 < t) (hb0 : 0 < b0)
    (ethsol : thsol = p * z / (p * z + q) + (b0 - p * z / (p * z + q)) * exp ((-(p * z + q)) * t)) :
    deriv (fun t ↦ p * z / (p * z + q) + (b0 - p * z / (p * z + q)) * exp ((-(p * z + q)) * t)) t = p * z * (1 - thsol) - q * thsol := by
  subst ethsol
  have hder : HasDerivAt (fun t ↦ p * z / (p * z + q) + (b0 - p * z / (p * z + q)) * exp ((-(p * z + q)) * t)) _ t :=
    (((hasDerivAt_id' _).const_mul (-(p * z + q))).exp.const_mul (b0 - p * z / (p * z + q))).const_add (p * z / (p * z + q))
  rw [hder.deriv]
  field_simp
  ring

/-- Multiplying the adsorption and desorption constants by the same positive factor m leaves the steady coverage p·z/(p·z + q) unchanged at every positive concentration z. -/
theorem steady_coverage_unchanged_by_common_scaling_of_rate_constants (p q z m : ℝ) (hp : 0 < p) (hq : 0 < q) (hz : 0 < z) (hm : 0 < m) :
    m * p * z / (m * p * z + m * q) = p * z / (p * z + q) := by
  field_simp

end LangmuirKineticsOfBenzotriazoleOnCopper
